import Mathlib

/-!
# Band bending and tunnelling in gate-induced drain leakage

In an n-channel MOSFET that is off, valence electrons tunnel in the drain under the gate. An undoped semiconductor layer of thickness dd lies between the oxide and the heavily doped drain, an equipotential. Layer, oxide and interface carry no charge, and each column is one-dimensional.

vv is the drain-to-gate voltage plus the flat-band voltage (gate minus drain), and ll is the oxide thickness times the permittivity ratio semiconductor/oxide. The field in the layer is vv/(dd + ll), the surface band bending vv·dd/(dd + ll).

gg is the band gap divided by the elementary charge, and ex is the excess vv − gg. Tunnelling sets in at the thickness dst, where the bending equals gg. Lst is dst + ll, and u is (dd − dst)/Lst. The semiclassical transmission is taken as exp(−bb/field), with bb independent of bias.
-/

open Real

namespace BandBendingAndTunnellingInGate

/-- The derivative of the field in the undoped layer with respect to the layer thickness is −vv/(dd + ll)². -/
theorem deriv_layer_field_wrt_thickness (dd vv ll : ℝ) (hdd : 0 < dd) (hvv : 0 < vv) (hll : 0 < ll) :
    deriv (fun dd ↦ vv / (dd + ll)) dd = (-vv) / (dd + ll) ^ 2 := by
  have hder : HasDerivAt (fun dd ↦ vv / (dd + ll)) _ dd :=
    (hasDerivAt_const _ vv).fun_div ((hasDerivAt_id' _).add_const ll) (by positivity)
  rw [hder.deriv]
  ring

/-- The derivative of the surface band bending with respect to the layer thickness is vv·ll/(dd + ll)². -/
theorem deriv_band_bending_wrt_thickness (dd vv ll : ℝ) (hdd : 0 < dd) (hvv : 0 < vv) (hll : 0 < ll) :
    deriv (fun dd ↦ vv * dd / (dd + ll)) dd = vv * ll / (dd + ll) ^ 2 := by
  have hder : HasDerivAt (fun dd ↦ vv * dd / (dd + ll)) _ dd :=
    ((hasDerivAt_id' _).const_mul vv).fun_div ((hasDerivAt_id' _).add_const ll) (by positivity)
  rw [hder.deriv]
  ring

/-- At the layer thickness dst + Lst·u, the surface band bending exceeds gg by ex·u/(1 + u). -/
theorem band_bending_excess_beyond_onset (u gg ex ll dst Lst : ℝ) (hu : 0 < u) (hgg : 0 < gg) (hex : 0 < ex) (hll : 0 < ll)
    (edst : dst = ll * gg / ex) (eLst : Lst = dst + ll) :
    (gg + ex) * (dst + Lst * u) / (dst + Lst * u + ll) - gg = ex * u / (1 + u) := by
  subst eLst edst
  field_simp
  ring

/-- The logarithm of the transmission at the onset thickness, −bb·ll/(vv − gg), has the derivative bb·ll/(vv − gg)² with respect to the voltage vv. -/
theorem deriv_log_onset_transmission_wrt_voltage (vv gg bb ll : ℝ) (hvv : 0 < vv) (hgg : 0 < gg) (hbb : 0 < bb) (hll : 0 < ll)
    (hne : vv - gg ≠ 0) (hne1 : (vv - gg) ^ 2 ≠ 0) :
    deriv (fun vv ↦ (-bb) * ll / (vv - gg)) vv = bb * ll / (vv - gg) ^ 2 := by
  have hder : HasDerivAt (fun vv ↦ (-bb) * ll / (vv - gg)) _ vv :=
    (hasDerivAt_const _ ((-bb) * ll)).fun_div ((hasDerivAt_id' _).sub_const gg) hne
  rw [hder.deriv]
  ring

end BandBendingAndTunnellingInGate
